import Mathlib

/-!
# Completing the square in the bound on random clock skew

A clock source drives N ≥ 2 leaves. Each leaf delay is Gaussian, with a common mean and a common standard deviation sg. The skew is the latest arrival time minus the earliest. Its expectation is bounded by means of the expectation of exp(lam·x), where x is the deviation of a leaf delay from the mean and lam is a positive parameter with the dimension of inverse time. This expectation is a Gaussian integral with the exponent lam·x − x²/(2·sg²). It leads to the upper bound ell/lam + lam·sg²/2 on the expected lag of the latest leaf behind the mean, where ell stands for ln N, the natural logarithm of the number of leaves. The theorems are two algebraic steps of this derivation.
-/

open Real

namespace CompletingTheSquareInTheBound

/-- For positive x, lam and sg, the exponent lam·x − x²/(2·sg²) equals the constant lam²·sg²/2 plus the exponent of a Gaussian with standard deviation sg centred at lam·sg². -/
theorem gaussian_exponent_complete_square (x lam sg : ℝ) (hx : 0 < x) (hlam : 0 < lam) (hsg : 0 < sg) :
    lam * x - x ^ 2 / (2 * sg ^ 2) = lam ^ 2 * sg ^ 2 / 2 - (x - lam * sg ^ 2) ^ 2 / (2 * sg ^ 2) := by
  field_simp
  ring

/-- For positive lam, sg and ell, the expression ell/lam + lam·sg²/2 in the bound on the expected lag of the latest leaf equals sg·√(2·ell) plus the square of sg·lam − √(2·ell) divided by 2·lam. -/
theorem lag_bound_eq_sqrt_term_add_square_term (lam sg ell : ℝ) (hlam : 0 < lam) (hsg : 0 < sg) (hell : 0 < ell) :
    ell / lam + lam * sg ^ 2 / 2 = sg * √(2 * ell) + (sg * lam - √(2 * ell)) ^ 2 / (2 * lam) := by
  grind

end CompletingTheSquareInTheBound
